import Mathlib

/-!
# Slurry film under a tilted spinning wafer

A wafer of radius R spins on a slurry film above a turning flat pad. The film is thin, incompressible and Newtonian with viscosity m, without inertia or slip, and at ambient pressure at the rim. The origin is at the wafer centre, x and y lie in the pad plane, and t is time. The film thickness is h0 at the centre and has slope a along x, at t = 0 where the tilt turns. The wafer turns at wc and the platen carrying the pad at wq, counterclockwise from above, and w = (wc + wq)/2 is their mean. The tilt is fixed in the laboratory, except in the last theorem, where it turns with the wafer. To first order in a, the spin part of the pressure, relative to ambient, is 3·m·w·a/(2·h0³)·y·(R² − x² − y²).
-/

open Real

namespace SlurryFilmUnderATiltedSpinning

/-- The volume flux per unit width carried by the mean spin of the two faces has divergence −w·a·y. The x-component supplies all of it, and the y-component contributes zero. -/
theorem divergence_of_flux_carried_by_spin (x y w a h0 : ℝ) (hw : 0 < w) (ha : 0 < a) (hh0 : 0 < h0) :
    deriv (fun x ↦ (-w) * y * (h0 + a * x)) x + 0 = (-w) * a * y := by
  have hder : HasDerivAt (fun x ↦ (-w) * y * (h0 + a * x)) _ x :=
    (((hasDerivAt_id' _).const_mul a).const_add h0).const_mul ((-w) * y)
  rw [hder.deriv]
  ring

/-- In a frame turning at w, whose axes coincide with the laboratory axes at t = 0, the film thickness changes at that instant at the rate −w·a·y. -/
theorem thickness_rate_in_frame_turning_at_mean_spin (x y w a h0 : ℝ) (hw : 0 < w) (ha : 0 < a) (hh0 : 0 < h0) :
    deriv (fun t ↦ h0 + a * (x * cos (w * t) - y * sin (w * t))) 0 = (-w) * a * y := by
  have hder : HasDerivAt (fun t ↦ h0 + a * (x * cos (w * t) - y * sin (w * t))) _ 0 :=
    (((((hasDerivAt_id' _).const_mul w).cos.const_mul x).fun_sub (((hasDerivAt_id' _).const_mul w).sin.const_mul y)).const_mul a).const_add h0
  rw [hder.deriv]
  simp
  ring

/-- At x = 0 and y = R/√3, the spin pressure is m·w·a·R³/(√3·h0³). -/
theorem spin_pressure_at_radius_over_sqrt_three (R m w a h0 : ℝ) (hR : 0 < R) (hm : 0 < m) (hw : 0 < w) (ha : 0 < a) (hh0 : 0 < h0) :
    3 * m * w * a / (2 * h0 ^ 3) * (R / √3) * (R ^ 2 - 0 ^ 2 - (R / √3) ^ 2) = m * w * a * R ^ 3 / (√3 * h0 ^ 3) := by
  field_simp
  rw [Real.sq_sqrt (by positivity)]
  ring

/-- For a tilt that turns with the wafer, the rate of change of the film thickness at t = 0 and the divergence −(wc + wq)/2·a·y of the carried flux add up to −(wq − wc)/2·a·y. -/
theorem total_source_for_tilt_turning_with_wafer (x y a h0 wc wq : ℝ) (ha : 0 < a) (hh0 : 0 < h0) (hwc : 0 < wc) (hwq : 0 < wq) :
    deriv (fun t ↦ h0 + a * (x * cos (wc * t) + y * sin (wc * t))) 0 - (wc + wq) / 2 * a * y = (-(wq - wc)) / 2 * a * y := by
  have hder : HasDerivAt (fun t ↦ h0 + a * (x * cos (wc * t) + y * sin (wc * t))) _ 0 :=
    (((((hasDerivAt_id' _).const_mul wc).cos.const_mul x).fun_add (((hasDerivAt_id' _).const_mul wc).sin.const_mul y)).const_mul a).const_add h0
  rw [hder.deriv]
  simp
  ring

end SlurryFilmUnderATiltedSpinning
